import Mathlib

/-!
# Area of a triangular stacking fault in an off-cut 4H-SiC layer

A 4H-SiC layer of thickness Hs has basal planes tilted by the off-cut angle t. A basal-plane dislocation of length Ls = Hs/sin t crosses it along the off-cut direction. A stacking fault opens from it within a wedge of basal-plane angle p, with its apex at the substrate. When the fault's straight front lies parallel to the dislocation at distance ss, the fault is a trapezoid of area Atr. At ss = Ls·tan p it is a full right triangle of area Aform. Areas are measured in the basal plane.

The model assumes a uniform free energy −gs per unit fault area and a constant energy Ts per unit length of partial dislocation. These balance at front length Ts·tan(p/2)/gs; sst is the corresponding front position, where growth stops if the fault opens. The theorems take the formulas for Atr, sst and Aform as given.
-/

open Real

namespace AreaOfATriangularStackingFault

/-- The trapezoid area Ls·ss − ss²/(2 tan p) equals the full triangle's area Ls²·tan p/2 minus the corner term (Ls·tan p − ss)²/(2 tan p). -/
theorem trapezoid_area_eq_full_triangle_sub_corner (Ls ss p Atr : ℝ) (hLs : 0 < Ls) (hss : 0 < ss) (hp : 0 < p) (hne : 2 * tan p ≠ 0)
    (eAtr : Atr = Ls * ss - ss ^ 2 / (2 * tan p)) :
    Atr = Ls ^ 2 * tan p / 2 - (Ls * tan p - ss) ^ 2 / (2 * tan p) := by
  subst eAtr
  grind

/-- At the front position sst = (Ls − Ts·tan(p/2)/gs)·tan p, the trapezoid area formula gives the full triangle's area Ls²·tan p/2 times the factor 1 − (Ts·tan(p/2)/(gs·Ls))². -/
theorem fault_area_at_balance_position (Ls gs Ts p sst : ℝ) (hLs : 0 < Ls) (hgs : 0 < gs) (hTs : 0 < Ts) (hp : 0 < p)
    (hne : 2 * tan p ≠ 0) (esst : sst = (Ls - Ts * tan (p / 2) / gs) * tan p) :
    Ls * sst - sst ^ 2 / (2 * tan p) = Ls ^ 2 * tan p / 2 * (1 - (Ts * tan (p / 2) / (gs * Ls)) ^ 2) := by
  subst esst
  field_simp
  ring

/-- At fixed off-cut and apex angles, the derivative of the full triangle's area Aform = Hs²·tan p/(2 sin² t) with respect to the layer thickness Hs, divided by that area, equals 2/Hs. -/
theorem full_triangle_area_log_derivative_in_thickness (Hs t p Aform : ℝ) (hHs : 0 < Hs) (ht : 0 < t) (hp : 0 < p) (hne : 2 * (sin t) ^ 2 ≠ 0)
    (hne1 : Aform ≠ 0) (eAform : Aform = Hs ^ 2 * tan p / (2 * (sin t) ^ 2)) :
    deriv (fun Hs ↦ Hs ^ 2 * tan p / (2 * (sin t) ^ 2)) Hs / Aform = 2 / Hs := by
  subst eAform
  have hder : HasDerivAt (fun Hs ↦ Hs ^ 2 * tan p / (2 * (sin t) ^ 2)) _ Hs :=
    (((hasDerivAt_id' _).fun_pow 2).mul_const (tan p)).div_const (2 * (sin t) ^ 2)
  rw [hder.deriv]
  grind

end AreaOfATriangularStackingFault
